import Mathlib

/-!
# Charge balance and ionic weights in the ammonia–peroxide (SC-1) bath

The SC-1 bath is modelled as an ideal dilute aqueous solution at equilibrium, whose only ions are NH₄⁺, H⁺, OH⁻ and HO₂⁻. nf and pf are the free (un-ionised) concentrations of NH₃ and H₂O₂, divided by 1 mol/L. kw is the ionic product of water, kb the base constant of ammonia and ka the acid constant of peroxide. Mass action gives [H⁺][OH⁻] = kw, [NH₄⁺][OH⁻] = kb·nf and [H⁺][HO₂⁻] = ka·pf.

mW, mN, mP, mA, mH, mY and mB are the standard chemical potentials per particle, divided by k_BT, of H₂O, NH₃, H₂O₂, NH₄⁺, H⁺, OH⁻ and HO₂⁻, respectively. By definition, kb = exp(−(mA + mY − mN − mW)) and ka = exp(−(mH + mB − mP)). In a volume exchanging neutral molecules with reservoirs, the ions' statistical weights are nf·exp(mN − mA) for NH₄⁺, exp(−mH) for H⁺, exp(mW − mY) for OH⁻ and pf·exp(mP − mB) for HO₂⁻.
-/

open Real

namespace ChargeBalanceAndIonicWeightsIn

/-- The hydroxide concentration √((kb·nf + kw)/(1 + ka·pf/kw)) satisfies the charge balance [NH₄⁺] + [H⁺] = [OH⁻] + [HO₂⁻], with the other three ion concentrations expressed through it by mass action. -/
theorem hydroxide_formula_satisfies_charge_balance (kb ka kw nf pf : ℝ) (hkb : 0 < kb) (hka : 0 < ka) (hkw : 0 < kw) (hnf : 0 < nf)
    (hpf : 0 < pf) :
    (kb * nf + kw) / √((kb * nf + kw) / (1 + ka * pf / kw)) = √((kb * nf + kw) / (1 + ka * pf / kw)) + ka * pf / (kw / √((kb * nf + kw) / (1 + ka * pf / kw))) := by
  grind

/-- The product of the statistical weights of NH₄⁺ and OH⁻ equals the free ammonia concentration times exp(−(mA + mY − mN − mW)), the base constant of ammonia. -/
theorem ammonium_weight_mul_hydroxide_weight (nf mY mA mW mN : ℝ) (hnf : 0 < nf) :
    nf * exp (mN - mA) * exp (mW - mY) = nf * exp (-(mA + mY - mN - mW)) := by
  simp only [Real.exp_add, Real.exp_sub, Real.exp_neg]
  field_simp

/-- The product of the statistical weights of H⁺ and HO₂⁻ equals the free peroxide concentration times exp(−(mH + mB − mP)), the acid constant of hydrogen peroxide. -/
theorem proton_weight_mul_hydroperoxide_weight (pf mH mB mP : ℝ) (hpf : 0 < pf) :
    exp (-mH) * pf * exp (mP - mB) = pf * exp (-(mH + mB - mP)) := by
  simp only [Real.exp_add, Real.exp_sub, Real.exp_neg]
  field_simp

end ChargeBalanceAndIonicWeightsIn
